import Mathlib

/-!
# Pair creation by a Sauter pulse at the centre of the spectrum

Two bands with H = vpσx + (Δ+p²/2mₓ)σz are driven by the uniform field E₀sech²(t/T). Particles are independent, and initially only the lower band is filled. Define mu = ΔT/ħ, lam = veE₀T²/ħ, κ = vp₀T/ħ (p₀ is the momentum at the crest), η = Δ/(2mₓv²), ω± = √(mu²+(κ±lam)²) and d = (ω₊−ω₋)/2.

Two formulas are taken as given. For 1/mₓ = 0, a mode's pair number is
N₀ = sinh(π(lam+d))·sinh(π(lam−d))/(sinh(πω₊)·sinh(πω₋)).
Let N be the pair number including the quadratic term, and N* be N₀ with v replaced by v(1+η). To first order in η, the residual ρ = (N−N*)/N₀ obeys
ρ/η = −π·lam·[coth(π(lam+d))+coth(π(lam−d))]/(1+4·lam²).

The theorems evaluate both at κ = 0, the literal 0 in their formulas. There wc is the common value of ω± (an energy in units of ħ/T), Nc is N₀, and Rc is ρ/η.
-/

open Real

namespace PairCreationByASauterPulse

/-- At κ = 0 the Sauter formula for the pair number N₀ reduces to (sinh(π·lam)/sinh(π·wc))², where wc = √(mu² + lam²). -/
theorem sauter_pair_number_at_centre (mu lam wc Nc : ℝ) (hmu : 0 < mu) (hlam : 0 < lam)
    (hne : sinh (π * √(mu ^ 2 + (0 + lam) ^ 2)) * sinh (π * √(mu ^ 2 + (0 - lam) ^ 2)) ≠ 0)
    (ewc : wc = √(mu ^ 2 + lam ^ 2)) (eNc : Nc = (sinh (π * lam) / sinh (π * wc)) ^ 2) :
    sinh (π * (lam + (√(mu ^ 2 + (0 + lam) ^ 2) - √(mu ^ 2 + (0 - lam) ^ 2)) / 2)) * sinh (π * (lam - (√(mu ^ 2 + (0 + lam) ^ 2) - √(mu ^ 2 + (0 - lam) ^ 2)) / 2)) / (sinh (π * √(mu ^ 2 + (0 + lam) ^ 2)) * sinh (π * √(mu ^ 2 + (0 - lam) ^ 2))) = Nc := by
  subst eNc ewc
  ring

/-- At κ = 0 the first-order expression for ρ/η, the relative correction per unit η that rescaling the velocity leaves out, reduces to −2π·lam·coth(π·lam)/(1 + 4·lam²), which does not depend on mu. -/
theorem velocity_rescaling_residual_at_centre (mu lam Rc : ℝ) (hmu : 0 < mu) (hlam : 0 < lam)
    (hne : tanh (π * (lam + (√(mu ^ 2 + (0 + lam) ^ 2) - √(mu ^ 2 + (0 - lam) ^ 2)) / 2)) ≠ 0)
    (hne1 : tanh (π * (lam - (√(mu ^ 2 + (0 + lam) ^ 2) - √(mu ^ 2 + (0 - lam) ^ 2)) / 2)) ≠ 0)
    (eRc : Rc = (-2) * π * lam / (1 + 4 * lam ^ 2) / tanh (π * lam)) :
    (-π) * lam / (1 + 4 * lam ^ 2) * (1 / tanh (π * (lam + (√(mu ^ 2 + (0 + lam) ^ 2) - √(mu ^ 2 + (0 - lam) ^ 2)) / 2)) + 1 / tanh (π * (lam - (√(mu ^ 2 + (0 + lam) ^ 2) - √(mu ^ 2 + (0 - lam) ^ 2)) / 2))) = Rc := by
  subst eRc
  ring

end PairCreationByASauterPulse
